import Mathlib

/-!
# Sensitivity of the sputtering yield to the shape of a Gaussian energy deposit

An ion strikes a flat wall at angle θ from the wall normal. Its deposited energy is modelled as a Gaussian, as in an unbounded medium, with mean depth a along the beam, standard deviation A along the beam and B across it. The sputtering yield Y(θ) is taken as an angle-independent constant times the energy density integrated over the wall plane. In the theorems, x = B²/A², kq = a²/A² and p1 = tan²θ. The differentiated expression, −log(1 + p1·x)/2 + kq·p1·x/(2(1 + p1·x)), is the model's value of ln[Y(θ) cos θ / Y(0)], with log the natural logarithm.
-/

open Real

namespace SensitivityOfTheSputteringYieldTo

/-- The derivative of ln[Y(θ) cos θ / Y(0)] with respect to the squared width ratio x = B²/A², at fixed kq and fixed angle, is p1·(kq − (1 + p1·x)) / (2(1 + p1·x)²). -/
theorem deriv_log_yield_ratio_wrt_sq_width_ratio (x p1 kq : ℝ) (hx : 0 < x) (hp1 : 0 < p1) (hkq : 0 < kq) :
    deriv (fun x ↦ (-log (1 + p1 * x)) / 2 + kq * p1 * x / (2 * (1 + p1 * x))) x = p1 * (kq - (1 + p1 * x)) / (2 * (1 + p1 * x) ^ 2) := by
  have hder : HasDerivAt (fun x ↦ (-log (1 + p1 * x)) / 2 + kq * p1 * x / (2 * (1 + p1 * x))) _ x :=
    (((((hasDerivAt_id' _).const_mul p1).const_add 1).log (by positivity)).fun_neg.div_const 2).fun_add (((hasDerivAt_id' _).const_mul (kq * p1)).fun_div ((((hasDerivAt_id' _).const_mul p1).const_add 1).const_mul 2) (by positivity))
  rw [hder.deriv]
  field_simp
  ring

/-- The derivative of ln[Y(θ) cos θ / Y(0)] with respect to the squared depth-to-width ratio kq = a²/A², at fixed x and fixed angle, is p1·x / (2(1 + p1·x)). -/
theorem deriv_log_yield_ratio_wrt_sq_depth_ratio (x p1 kq : ℝ) (hx : 0 < x) (hp1 : 0 < p1) (hkq : 0 < kq) :
    deriv (fun kq ↦ (-log (1 + p1 * x)) / 2 + kq * p1 * x / (2 * (1 + p1 * x))) kq = p1 * x / (2 * (1 + p1 * x)) := by
  have hder : HasDerivAt (fun kq ↦ (-log (1 + p1 * x)) / 2 + kq * p1 * x / (2 * (1 + p1 * x))) _ kq :=
    ((((hasDerivAt_id' _).mul_const p1).mul_const x).div_const (2 * (1 + p1 * x))).const_add ((-log (1 + p1 * x)) / 2)
  rw [hder.deriv]
  ring

end SensitivityOfTheSputteringYieldTo
